import Mathlib

/-!
# Two algebraic steps for phonon-assisted (Holstein) absorption in a normal and a superconducting metal

In a clean metal at T = 0 with an isotropic parabolic band, a photon of frequency ω creates an electron-hole pair and a phonon of frequency Ω (ħ = 1, lowest order in the coupling). Here kf is the Fermi wavevector and ms the band mass, so ms·kf/(2π²) is the density of states per spin and volume, and n = kf³/(3π²) is the electron density. The golden-rule conductivity contains, apart from e²/ω³, the factors π/ms², 2 for spin, 2kf²/3 from isotropy and the definition of the transport spectral function, and that density of states.

In a BCS superconductor with constant gap d, two quasiparticles share the energy nu = ω − Ω: one has energy en, the other nu − en. Their densities of states put the square root of (en² − d²)((nu − en)² − d²) in the denominator of the energy integral.
-/

open Real

namespace TwoAlgebraicStepsForPhononAssisted

/-- For positive kf and ms, the product of π/ms², the spin factor 2, the factor 2kf²/3 and the density of states ms·kf/(2π²) equals 2πn/ms, where n = kf³/(3π²) is the electron density. -/
theorem conductivity_prefactor_eq_two_pi_density_over_mass (kf ms : ℝ) (hkf : 0 < kf) (hms : 0 < ms) :
    π / ms ^ 2 * 2 * (2 * kf ^ 2 / 3) * (ms * kf / (2 * π ^ 2)) = 2 * π * (kf ^ 3 / (3 * π ^ 2)) / ms := by
  field_simp

/-- For positive d, nu and en, the radicand (en² − d²)((nu − en)² − d²) of the two-quasiparticle energy integral equals (a² − x²)(b² − x²), where a = nu/2 + d, b = nu/2 − d and x = en − nu/2. -/
theorem quasiparticle_pair_radicand_in_centered_energy (d nu en : ℝ) (hd : 0 < d) (hnu : 0 < nu) (hen : 0 < en) :
    (en ^ 2 - d ^ 2) * ((nu - en) ^ 2 - d ^ 2) = ((nu / 2 + d) ^ 2 - (en - nu / 2) ^ 2) * ((nu / 2 - d) ^ 2 - (en - nu / 2) ^ 2) := by
  ring

end TwoAlgebraicStepsForPhononAssisted
